import Mathlib

/-!
# Corner terms and a Bessel expansion step for the partition function of a particle in a plane box

A particle occupies a plane box with impenetrable walls. At small thermal wavelength Λ, its partition function is taken to expand as area/Λ² − perimeter/(4Λ) + constant. A corner of interior angle θ adds c(θ) = (π²−θ²)/(24πθ) to the constant. Ng counts the corners of a regular polygon.

With x = L/Λ, an interval of length L has the partition function z(x) = x−1/2, up to an exponentially small remainder. A right isosceles triangle with legs L has [z(x)²−z(x/√2)]/2.

For a disc, an integral transform of the partition function, with variable s, is computed from y = s·(dI/ds)/I, where I(s) is the modified Bessel function of order nu. This obeys the Riccati equation s·dy/ds + y² = rho², with rho = √(nu²+s²). Debye's expansion of y has the leading term rho and the first correction y1.
-/

open Real

namespace CornerTermsAndABesselExpansion

/-- With z(x) replaced by x − 1/2, the partition function [z(x)² − z(x/√2)]/2 of the right isosceles triangle equals the area term x²/2, minus the perimeter term (2 + √2)x/4, plus the constant 3/8. -/
theorem half_square_area_perimeter_and_corner_terms (x : ℝ) (hx : 0 < x) :
    ((x - 1 / 2) ^ 2 - (x / √2 - 1 / 2)) / 2 = x ^ 2 / 2 - (2 + √2) * x / 4 + 3 / 8 := by
  grind

/-- For positive s and nu, with rho = √(nu² + s²), the term y1 = −s²/(2·rho²) satisfies the first recursion relation of Debye's expansion, 2·rho·y1 = −s·d(rho)/ds, where the derivative is taken at fixed nu. -/
theorem first_debye_correction_satisfies_recursion (s nu rho y1 : ℝ) (hs : 0 < s) (hnu : 0 < nu) (erho : rho = √(nu ^ 2 + s ^ 2))
    (ey1 : y1 = (-s ^ 2) / (2 * rho ^ 2)) :
    2 * rho * y1 = (-s) * deriv (fun s ↦ √(nu ^ 2 + s ^ 2)) s := by
  subst ey1 erho
  have hder : HasDerivAt (fun s ↦ √(nu ^ 2 + s ^ 2)) _ s :=
    (((hasDerivAt_id' _).fun_pow 2).const_add (nu ^ 2)).sqrt (by positivity)
  rw [hder.deriv]
  field_simp
  ring

/-- For a regular polygon with Ng corners, each of interior angle θ = π(1 − 2/Ng), the corner terms c(θ) add up to (Ng − 1)/(6(Ng − 2)). -/
theorem regular_polygon_sum_of_corner_terms (Ng : ℝ) (hNg : 0 < Ng) (hne : 24 * π * (π * (1 - 2 / Ng)) ≠ 0) (hne1 : 6 * (Ng - 2) ≠ 0) :
    Ng * ((π ^ 2 - (π * (1 - 2 / Ng)) ^ 2) / (24 * π * (π * (1 - 2 / Ng)))) = (Ng - 1) / (6 * (Ng - 2)) := by
  field_simp
  ring

end CornerTermsAndABesselExpansion
